import Mathlib

/-!
# Fidelity of optimal cloning with imperfect spectral mode overlap

An optimal universal cloner makes Mm copies from Nn inputs ψ of dimension d. Each copy is η|ψ⟩⟨ψ| + (1−η)𝟙/d, with shrinking factor η = Nn(Mm+d)/(Mm(Nn+d)).

In 1→2 qubit cloning by stimulated down-conversion (one created polarisation-singlet pair, frequency-blind detection), v = ⟨f|ρₛ|f⟩ is the overlap of the input photon's spectral amplitude f with the added photon's spectral state ρₛ, and u = 1−v is the mismatch. The shrinking factor is then η = (1+v)/(2+v) and the fidelity is (1+η)/2, with optimum 5/6.

In a Gaussian source model, s = w²/wₚ², where wₚ is the pump's angular-frequency width and w that of the input photon and of the signal and idler acceptance. Without delay or detuning, v = 2√((1+2s)/((2+s)(2+3s))).

These formulas are premises; the theorems are algebraic steps from them.
-/

open Real

namespace FidelityOfOptimalCloningWithImperfect

/-- For positive Nn, Mm and d, the fidelity η + (1−η)/d with the optimal shrinking factor η = Nn(Mm+d)/(Mm(Nn+d)) equals Nn/Mm + (Mm−Nn)(Nn+1)/(Mm(Nn+d)). -/
theorem optimal_fidelity_from_shrinking_factor (Nn Mm d : ℝ) (hNn : 0 < Nn) (hMm : 0 < Mm) (hd : 0 < d) :
    Nn * (Mm + d) / (Mm * (Nn + d)) + (1 - Nn * (Mm + d) / (Mm * (Nn + d))) / d = Nn / Mm + (Mm - Nn) * (Nn + 1) / (Mm * (Nn + d)) := by
  field_simp
  ring

/-- For overlap v > 0, the qubit fidelity (1+η)/2 with η = (1+v)/(2+v) equals (3+2v)/(4+2v). -/
theorem fidelity_as_ratio_in_overlap (v : ℝ) (hv : 0 < v) :
    (1 + (1 + v) / (2 + v)) / 2 = (3 + 2 * v) / (4 + 2 * v) := by
  field_simp
  ring

/-- For overlap v > 0, the qubit fidelity (1+η)/2 with η = (1+v)/(2+v) equals 1 − 1/(2(2+v)). -/
theorem fidelity_as_one_minus_error_in_overlap (v : ℝ) (hv : 0 < v) :
    (1 + (1 + v) / (2 + v)) / 2 = 1 - 1 / (2 * (2 + v)) := by
  field_simp
  ring

/-- Written in the mismatch u, with u > 0 and u ≠ 3, the fidelity (3+2v)/(4+2v) at v = 1−u equals the optimum 5/6 minus the loss u/(6(3−u)). -/
theorem fidelity_as_optimum_minus_mismatch_loss (u : ℝ) (hu : 0 < u) (hne : 4 + 2 * (1 - u) ≠ 0) (hne1 : 6 * (3 - u) ≠ 0) :
    (3 + 2 * (1 - u)) / (4 + 2 * (1 - u)) = 5 / 6 - u / (6 * (3 - u)) := by
  grind

/-- For mismatch u > 0 with u ≠ 3, the linear term u/18 falls short of the full fidelity loss u/(6(3−u)) by the fraction u/3 of that loss. -/
theorem linear_term_underestimates_loss_by_third_of_mismatch (u : ℝ) (hu : 0 < u) (hne : u / (6 * (3 - u)) ≠ 0) (hne1 : 6 * (3 - u) ≠ 0) :
    1 - u / 18 / (u / (6 * (3 - u))) = u / 3 := by
  field_simp
  ring

/-- For a squared width ratio s > 0, the Gaussian model's expression for 1/v², namely (2+s)(2+3s)/(4(1+2s)), equals 1 + 3s²/(4(1+2s)). -/
theorem gaussian_inverse_square_overlap_as_one_plus_excess (s : ℝ) (hs : 0 < s) :
    (2 + s) * (2 + 3 * s) / (4 * (1 + 2 * s)) = 1 + 3 * s ^ 2 / (4 * (1 + 2 * s)) := by
  field_simp
  ring

end FidelityOfOptimalCloningWithImperfect
